import Mathlib

/-!
# Fluctuation-induced first-order transition of a type-I superconductor

Thermal magnetic fluctuations give a superconductor with uniform order-parameter amplitude rho the free energy density f = a·rho² − C·rho³ + (b/2)·rho⁴, with C, b > 0. Normal and ordered states coexist at a = C²/(2b). At distance r from a point current, the vector potential's response is proportional to δᵢⱼY + ∂ᵢ∂ⱼW; m is the inverse London screening length.

For N complex components φ in 4−ep dimensions, with charge g and quartic term (u/2)(Σ|φ|²)², the dimensionless couplings al and w are g² and u times Λ^(−ep)/(8π²), where Λ ∝ exp(−l) is the running wavenumber cutoff. Their derivatives with respect to l are dal and dw. The one-loop flow equations are premises: dal = al·(ep − N·al/3) and dw = ep·w + 6·al·w − (N+4)·w² − 6·al².
-/

open Real

namespace FluctuationInducedFirstOrderTransitionOf

/-- At a = C²/(2b), the free energy density equals (b/2)·rho²·(rho − C/b)². -/
theorem free_energy_at_coexistence_is_square (C b rho : ℝ) (hC : 0 < C) (hb : 0 < b) (hrho : 0 < rho) :
    C ^ 2 / (2 * b) * rho ^ 2 - C * rho ^ 3 + b * rho ^ 4 / 2 = b * rho ^ 2 * (rho - C / b) ^ 2 / 2 := by
  field_simp
  ring

/-- The discriminant of the charged fixed-point equation (N+4)·w² − ep·(1 + 18/N)·w + 54·ep²/N² = 0, divided by ep², equals ((N+18)² − 6³·(N+4))/N². -/
theorem charged_fixed_point_discriminant (N : ℝ) (hN : 0 < N) :
    (1 + 18 / N) ^ 2 - 4 * (N + 4) * 54 / N ^ 2 = ((N + 18) ^ 2 - 6 ^ 3 * (N + 4)) / N ^ 2 := by
  field_simp
  ring

/-- For Y = exp(−m·r)/(4πr) and W = (1 − exp(−m·r))/(4π·m²·r), the combination Y + m²·W equals the unscreened Coulomb kernel 1/(4πr). -/
theorem london_response_functions_combine_to_coulomb_kernel (m r W Y : ℝ) (hm : 0 < m) (hr : 0 < r)
    (eW : W = (1 - exp ((-m) * r)) / (4 * π * m ^ 2 * r))
    (eY : Y = exp ((-m) * r) / (4 * π * r)) :
    Y + m ^ 2 * W = 1 / (4 * π * r) := by
  subst eY eW
  field_simp
  ring

/-- At a = C²/(2b), the free energy density at the barrier position rho = C/(2b) equals b·(C/b)⁴/32. -/
theorem barrier_height_at_coexistence (C b : ℝ) (hC : 0 < C) (hb : 0 < b) :
    C ^ 2 / (2 * b) * (C / (2 * b)) ^ 2 - C * (C / (2 * b)) ^ 3 + b * (C / (2 * b)) ^ 4 / 2 = b * (C / b) ^ 4 / 32 := by
  ring

/-- Under the one-loop flow equations, the quotient-rule expression for the derivative of y = w/al with respect to l equals −al·[(N+4)·y² − (N+18)·y/3 + 6], in which ep does not appear. -/
theorem one_loop_flow_of_coupling_ratio (N al w ep dal dw : ℝ) (hN : 0 < N) (hal : 0 < al) (hw : 0 < w) (hep : 0 < ep)
    (edal : dal = al * (ep - N * al / 3))
    (edw : dw = ep * w + 6 * al * w - (N + 4) * w ^ 2 - 6 * al ^ 2) :
    (dw * al - w * dal) / al ^ 2 = (-al) * ((N + 4) * (w / al) ^ 2 - (N + 18) / 3 * (w / al) + 6) := by
  subst edw edal
  field_simp
  ring

end FluctuationInducedFirstOrderTransitionOf
